import Mathlib

/-!
# Hot-electron tail in a flash cell: phonon balance and escape

Electrons in a flash cell, above their ballistic energy, absorb and emit optical phonons of energy Eₚ at lattice temperature T. Other scattering and field heating are neglected; occupations are small and steady. With a = Eₚ/(kT), k being Boltzmann's constant, the phonon occupation is N = 1/(exp(a) − 1). Absorption and emission rates carry the factors N and N + 1.

For a constant density of states these rates are ν₀N and ν₀(N + 1), and electrons above the barrier escape into the storage layer at rate Γ. Put y = N/(N + 1) and b = Γ/(ν₀(N + 1)), the ratio of escape rate to emission rate. Above the barrier, the populations Mₙ of successive energy strips of width Eₚ obey yMₙ₋₁ − (1 + y + b)Mₙ + Mₙ₊₁ = 0. Trying Mₙ ∝ λⁿ gives the characteristic polynomial λ² − (1 + y + b)λ + y.
-/

open Real

namespace HotElectronTailInAFlash

/-- For the Bose occupation N = 1/(exp(a) − 1) with a > 0, the ratio N/(N + 1) of the phonon absorption and emission factors equals the Boltzmann factor exp(−a). -/
theorem absorption_emission_ratio_eq_boltzmann_factor (a : ℝ) (ha : 0 < a) (hne : 1 / (exp a - 1) + 1 ≠ 0) (hne1 : exp a - 1 ≠ 0) :
    1 / (exp a - 1) / (1 / (exp a - 1) + 1) = exp (-a) := by
  simp only [Real.exp_add, Real.exp_sub, Real.exp_neg]
  field_simp
  ring

/-- At λ = y, the characteristic polynomial of the strip balance with escape takes the value −b·y. -/
theorem characteristic_polynomial_at_boltzmann_factor (b y : ℝ) (hb : 0 < b) (hy : 0 < y) :
    y ^ 2 - (1 + y + b) * y + y = (-b) * y := by
  ring

/-- At λ = 1, the characteristic polynomial of the strip balance with escape takes the value −b. -/
theorem characteristic_polynomial_at_one (b y : ℝ) (hb : 0 < b) (hy : 0 < y) :
    1 ^ 2 - (1 + y + b) * 1 + y = -b := by
  ring

end HotElectronTailInAFlash
